import Mathlib

/-!
# Molecular and atomic ion beams: dopant flux ratio and space-charge spreading

A beam of molecular ions is compared with a beam of atomic dopant ions at equal speed v and equal ion charge q. A molecule has mass Mm and contains n dopant atoms of mass md each; Mr is the total mass of its other atoms. Molecules stay whole until they reach the target.

For space-charge-limited flow from rest through planar gaps of equal width, the ratio of dopant fluxes, molecular to atomic, is n·(molecular mass)/md.

In the drift space behind the gap, each beam is round, uniform and laminar, without neutralizing charge or magnetic self-force. Its edge radius r changes slowly along the axis z and obeys d²r/dz² = P/r, where P = q·I/(2π·k0·M·v³) for current I and ion mass M. Here k0 is the vacuum permittivity and Ib the current of the atomic beam.
-/

open Real

namespace MolecularAndAtomicIonBeamsDopant

/-- For a molecule of mass n·md + Mr, the dopant flux ratio n·(n·md + Mr)/md equals n² + n·Mr/md. -/
theorem dopant_flux_ratio_eq_sq_add_companion_term (md Mr n : ℝ) (hmd : 0 < md) (hMr : 0 < Mr) (hn : 0 < n) :
    n * (n * md + Mr) / md = n ^ 2 + n * Mr / md := by
  field_simp

/-- A molecular beam with current Ib·Mm/md has the same coefficient P as an atomic beam with current Ib at the same speed and ion charge. -/
theorem spreading_coefficient_eq_of_current_scaled_by_mass (q k0 Mm md v Ib : ℝ) (hq : 0 < q) (hk0 : 0 < k0) (hMm : 0 < Mm) (hmd : 0 < md)
    (hv : 0 < v) (hIb : 0 < Ib) :
    q * (Ib * Mm / md) / (2 * π * k0 * Mm * v ^ 3) = q * Ib / (2 * π * k0 * md * v ^ 3) := by
  field_simp

end MolecularAndAtomicIonBeamsDopant
